import Mathlib

/-!
# Differential resistance of a self-heating memory cell

A memory cell carries a current I at a voltage V. It is ohmic at fixed temperature T, with conductance G₀·exp(−Eₐ/(kT)), and has a constant heat capacity. It loses heat to surroundings at temperature t0 through a constant thermal resistance Rₜₕ, so that in the steady state T − t0 = Rₜₕ·I·V.

The temperature rise is u = T − t0, and a = Eₐ/k is the activation energy over the Boltzmann constant. Along the steady states, V² is u·exp(a/(t0 + u)) times 1/(Rₜₕ·G₀), and I² is u·exp(−a/(t0 + u)) times G₀/Rₜₕ.

Further, b = a/t0, x = t0/T, r is the resistance V/I, q = a·u/T² is the thermal feedback strength, and rs is a series resistance. Small deviations vary as exp(s·t), with thermal time τ, and the cell's impedance is r·(1 + sτ − q)/(1 + sτ + q).
-/

open Real

namespace DifferentialResistanceOfASelfHeating

/-- Along the steady states, the logarithmic derivative of the squared current with respect to the temperature rise u is 1/u + a/(t0 + u)². -/
theorem log_deriv_current_sq (u a t0 : ℝ) (hu : 0 < u) (ha : 0 < a) (ht0 : 0 < t0) :
    deriv (fun u ↦ u * exp ((-a) / (t0 + u))) u / (u * exp ((-a) / (t0 + u))) = 1 / u + a / (t0 + u) ^ 2 := by
  have hder : HasDerivAt (fun u ↦ u * exp ((-a) / (t0 + u))) _ u :=
    (hasDerivAt_id' _).fun_mul ((hasDerivAt_const _ (-a)).fun_div ((hasDerivAt_id' _).const_add t0) (by positivity)).exp
  rw [hder.deriv]
  field_simp
  ring

/-- Along the steady states, the logarithmic derivative of the squared voltage with respect to the temperature rise u is ((t0 + u)² − a·u)/(u·(t0 + u)²). -/
theorem log_deriv_voltage_sq (u a t0 : ℝ) (hu : 0 < u) (ha : 0 < a) (ht0 : 0 < t0) :
    deriv (fun u ↦ u * exp (a / (t0 + u))) u / (u * exp (a / (t0 + u))) = ((t0 + u) ^ 2 - a * u) / (u * (t0 + u) ^ 2) := by
  have hder : HasDerivAt (fun u ↦ u * exp (a / (t0 + u))) _ u :=
    (hasDerivAt_id' _).fun_mul ((hasDerivAt_const _ a).fun_div ((hasDerivAt_id' _).const_add t0) (by positivity)).exp
  rw [hder.deriv]
  field_simp
  ring

/-- For a = 4·t0, the logarithmic slope of the squared voltage, 1/u − a/(t0 + u)², equals (u − t0)²/(u·(t0 + u)²). -/
theorem voltage_sq_log_slope_at_threshold (u t0 : ℝ) (hu : 0 < u) (ht0 : 0 < t0) :
    1 / u - 4 * t0 / (t0 + u) ^ 2 = (u - t0) ^ 2 / (u * (t0 + u) ^ 2) := by
  field_simp
  ring

/-- The feedback strength, written as b·x·(1 − x), equals b/4 − b·(x − 1/2)². -/
theorem feedback_strength_complete_square (b x : ℝ) (hb : 0 < b) (hx : 0 < x) :
    b * x * (1 - x) = b / 4 - b * (x - 1 / 2) ^ 2 := by
  ring

/-- At sτ = ((q − 1)·r − (q + 1)·rs)/(r + rs), the impedance of the cell equals −rs, provided its denominator 1 + sτ + q is not zero. -/
theorem impedance_eq_neg_series_resistance (r q rs : ℝ) (hr : 0 < r) (hq : 0 < q) (hrs : 0 < rs)
    (hne : 1 + ((q - 1) * r - (q + 1) * rs) / (r + rs) + q ≠ 0) :
    r * (1 + ((q - 1) * r - (q + 1) * rs) / (r + rs) - q) / (1 + ((q - 1) * r - (q + 1) * rs) / (r + rs) + q) = -rs := by
  grind

end DifferentialResistanceOfASelfHeating
